import Mathlib

/-!
# Operating point and transconductance of a constant-transconductance bias cell

NMOS transistors M1 and M2 share gate voltage and threshold and carry equal currents, both saturated and without body effect. M1's source is grounded. M2 is k times wider (k > 1), with its source grounded through resistance r. In the square-law model M1 carries b·u²/2, where u is the overdrive (gate-source voltage minus threshold) and b = μCₒₓW/L (mobility × oxide capacitance per area × width/length). M2 has k·b instead of b.

M1's channel conductance, averaged over channel potentials between the two source voltages, is (1 − 1/k)/r. For a linear charge law this mean also equals gₘ(1 + 1/√k)/2, where gₘ is M1's transconductance.

In a curved charge law, z is the mobile charge per area divided by 2CₒₓU_T, with U_T the thermal voltage, and 2z + ln z = (gate voltage − threshold − channel potential)/U_T.
-/

open Real

namespace OperatingPointAndTransconductanceOfA

/-- At the overdrive u = 2(1 − 1/√k)/(b·r), the square-law current of M1 is I₀ = 2(1 − 1/√k)²/(b·r²). -/
theorem unit_device_current_at_operating_point (b r k : ℝ) (hb : 0 < b) (hr : 0 < r) (hk : 0 < k) :
    b * (2 * (1 - 1 / √k) / (b * r)) ^ 2 / 2 = 2 * (1 - 1 / √k) ^ 2 / (b * r ^ 2) := by
  field_simp

/-- With its overdrive equal to that of M1, 2(1 − 1/√k)/(b·r), minus the resistor drop r·I₀, the square law of M2 gives the same current I₀ = 2(1 − 1/√k)²/(b·r²). -/
theorem wide_device_current_at_operating_point (b r k : ℝ) (hb : 0 < b) (hr : 0 < r) (hk : 0 < k) :
    k * b / 2 * (2 * (1 - 1 / √k) / (b * r) - r * 2 * (1 - 1 / √k) ^ 2 / (b * r ^ 2)) ^ 2 = 2 * (1 - 1 / √k) ^ 2 / (b * r ^ 2) := by
  field_simp
  rw [Real.sq_sqrt (by positivity)]
  ring

/-- The derivative of M1's current b·u²/2 with respect to the overdrive u, taken at u = 2(1 − 1/√k)/(b·r), is 2(1 − 1/√k)/r, which does not contain b. -/
theorem transconductance_at_operating_point (b r k : ℝ) (hb : 0 < b) (hr : 0 < r) (hk : 0 < k) :
    deriv (fun u ↦ b * u ^ 2 / 2) (2 * (1 - 1 / √k) / (b * r)) = 2 * (1 - 1 / √k) / r := by
  have hder : HasDerivAt (fun u ↦ b * u ^ 2 / 2) _ (2 * (1 - 1 / √k) / (b * r)) :=
    (((hasDerivAt_id' _).fun_pow 2).const_mul b).div_const 2
  rw [hder.deriv]
  grind

/-- The mean channel conductance (1 − 1/k)/r divided by (1 + 1/√k)/2, which is the expression for gₘ under the linear charge law, equals 2(1 − 1/√k)/r. -/
theorem transconductance_from_mean_conductance_simplifies (r k : ℝ) (hr : 0 < r) (hk : 0 < k) :
    2 * (1 - 1 / k) / (r * (1 + 1 / √k)) = 2 * (1 - 1 / √k) / r := by
  grind

/-- For z > 0, the normalized voltage 2z + ln z of the curved charge law has derivative 2 + 1/z with respect to the dimensionless charge z. -/
theorem curved_charge_law_voltage_derivative (z : ℝ) (hz : 0 < z) :
    deriv (fun z ↦ 2 * z + log z) z = 2 + 1 / z := by
  have hder : HasDerivAt (fun z ↦ 2 * z + log z) _ z :=
    ((hasDerivAt_id' _).const_mul 2).fun_add ((hasDerivAt_id' _).log (by positivity))
  rw [hder.deriv]
  ring

end OperatingPointAndTransconductanceOfA
